# At fixed hopping, the optimal exact-exchange fraction of the half-filled Hubbard dimer falls as the repulsion grows

Which fraction $a$ of exact exchange should a hybrid functional contain? To pose this for two electrons on two equivalent sites, one must first say what the coupling integrand $W(x)$ is. Here it is the expectation value of the full on-site repulsion in the ground state at coupling strength $x$ (often written $\lambda$), and its closed formula is derived. The fraction is called optimal if

$$\int_0^1 W(x)\,dx = a\,W(0) + (1-a)\,W(1).$$

By symmetry each site holds one electron at every $x$, so the density stays fixed along the path without an added potential. $W$ contains the Hartree energy, a constant whose subtraction leaves $a$ unchanged because the weights add to one. At $x=0$ what then remains is exact exchange.

```lean
import Mathlib

open Matrix Filter Topology

namespace HubbardDimerHybrid

noncomputable section
```

With hopping $t$ and repulsion $U$, the basis consists of the covalent singlet (index 0) and the symmetric ionic singlet (index 1). The remaining two-electron states, the triplet at energy $0$ and the odd ionic singlet at $xU$, lie higher when $t>0$, so the two-by-two matrix is taken as the starting point.

```lean
/-- Hopping between the covalent and the symmetric ionic singlet of the two-site,
two-electron Hubbard model. -/
def hopping (t : ℝ) : Matrix (Fin 2) (Fin 2) ℝ := !![0, -2 * t; -2 * t, 0]

/-- On-site repulsion: it costs `U` in the ionic singlet and nothing in the covalent one. -/
def interaction (U : ℝ) : Matrix (Fin 2) (Fin 2) ℝ := !![0, 0; 0, U]

/-- The dimer Hamiltonian with the repulsion scaled by the coupling strength `x`. -/
def hamiltonian (t U x : ℝ) : Matrix (Fin 2) (Fin 2) ℝ := hopping t + x • interaction U
```

Write $g(x)=\sqrt{x^2U^2+16t^2}$ for `gap`, which is the distance between the two eigenvalues of $H(x)$, the matrix `hamiltonian t U x`, and not the charge gap. The lower energy is $E(x)=(xU-g(x))/2$.

```lean
/-- The distance between the two eigenvalues of `hamiltonian t U x`. -/
def gap (t U x : ℝ) : ℝ := √((x * U) ^ 2 + 16 * t ^ 2)

/-- The lower eigenvalue of `hamiltonian t U x`. -/
def groundEnergy (t U x : ℝ) : ℝ := (x * U - gap t U x) / 2
```

The vector `groundState` is unnormalised, so `couplingIntegrand` divides by its squared norm.

```lean
/-- The unnormalised ground state at coupling `x`, for `t > 0`. -/
def groundState (t U x : ℝ) : Fin 2 → ℝ := ![x * U + gap t U x, 4 * t]

/-- The coupling integrand `W(x)`: the expectation value of the full repulsion in the ground
state at coupling `x`, for `t > 0`. -/
def couplingIntegrand (t U x : ℝ) : ℝ :=
  (groundState t U x ⬝ᵥ interaction U *ᵥ groundState t U x) /
    (groundState t U x ⬝ᵥ groundState t U x)
```

`IsOptimal t U a` is the condition displayed above, and `exchangeFraction` is the candidate examined from part (h) on.

```lean
/-- The fraction `a` of `W(0)`, mixed with `1 - a` of `W(1)`, reproduces the coupling integral. -/
def IsOptimal (t U a : ℝ) : Prop :=
  ∫ x in (0 : ℝ)..1, couplingIntegrand t U x =
    a * couplingIntegrand t U 0 + (1 - a) * couplingIntegrand t U 1

/-- The closed formula for the exchange fraction, for `t > 0`. -/
def exchangeFraction (t U : ℝ) : ℝ := 1 / (1 + √(1 + (U / (4 * t)) ^ 2))
```

## (a) Signs and square of the gap

For $t>0$ and any real $U,x$, show that
$$g>0,\qquad g^2=x^2U^2+16t^2,\qquad xU+g>0.$$

The radicand is positive, which gives the first two claims. Since $16t^2>0$, we have $g>|xU|\ge -xU$, which gives the third. Lean obtains the third by contradiction, with `nlinarith` comparing squares.

```lean
lemma gap_facts {t : ℝ} (ht : 0 < t) (U x : ℝ) :
    0 < gap t U x ∧ gap t U x ^ 2 = (x * U) ^ 2 + 16 * t ^ 2 ∧ 0 < x * U + gap t U x := by
  have hp : 0 < (x * U) ^ 2 + 16 * t ^ 2 := by positivity
  have h1 : 0 < gap t U x := Real.sqrt_pos.2 hp
  have h2 : gap t U x ^ 2 = (x * U) ^ 2 + 16 * t ^ 2 := Real.sq_sqrt hp.le
  refine ⟨h1, h2, ?_⟩
  by_contra hc
  have hc' : 0 ≤ -(x * U) - gap t U x := by linarith [not_lt.1 hc]
  nlinarith [mul_nonneg hc' hc', mul_nonneg hc' h1.le, pow_pos ht 2]
```

## (b) The Hamiltonian acting on a vector

Show that $H(x)$ sends $v=(v_0,v_1)$ to
$$\bigl(-2t\,v_1,\; -2t\,v_0+xU\,v_1\bigr).$$

The rows of $H(x)$ are $(0,-2t)$ and $(-2t,xU)$; multiply them out.

```lean
lemma hamiltonian_mulVec (t U x : ℝ) (v : Fin 2 → ℝ) :
    hamiltonian t U x *ᵥ v = ![-2 * t * v 1, -2 * t * v 0 + x * U * v 1] := by
  ext i
  fin_cases i <;>
    simp [hamiltonian, hopping, interaction, Matrix.mulVec, dotProduct, Fin.sum_univ_two]
```

## (c) The lowest singlet state

For $t>0$, show that $\psi=(xU+g,\,4t)$ is nonzero and that
$$H\psi=E\psi,\qquad E\,(v\cdot v)\le v\cdot Hv\quad\text{for all real } v.$$

The component $4t$ is nonzero. By (b), the first component of $H\psi$ is $-8t^2=(x^2U^2-g^2)/2=E\,(xU+g)$, and the second is $-2t(xU+g)+4t\,xU=2t(xU-g)=4t\,E$.

For the bound, put $D=xU+g>0$. The excess energy satisfies
$$D\,\bigl(v\cdot Hv-E\,v\cdot v\bigr)=\tfrac12\,(4t\,v_0-D\,v_1)^2\ge 0,$$
because $D(g-xU)=16t^2$. This identity is `key` in the proof, and dividing out $D$ gives the bound. Real vectors suffice for a real symmetric matrix.

```lean
/-- For `t > 0` the vector `groundState` is a nonzero eigenvector with energy `groundEnergy`, and no
nonzero real combination of the two basis states has a lower energy expectation value. -/
theorem groundState_lowest {t : ℝ} (ht : 0 < t) (U x : ℝ) :
    groundState t U x ≠ 0 ∧
    hamiltonian t U x *ᵥ groundState t U x = groundEnergy t U x • groundState t U x ∧
    ∀ v : Fin 2 → ℝ, groundEnergy t U x * (v ⬝ᵥ v) ≤ v ⬝ᵥ hamiltonian t U x *ᵥ v := by
  obtain ⟨-, h2, h3⟩ := gap_facts ht U x
  refine ⟨fun h => ?_, ?_, fun v => ?_⟩
  · have h4 : 4 * t = 0 := congrFun h 1
    linarith
  · rw [hamiltonian_mulVec]
    ext i
    fin_cases i
    · show -2 * t * (4 * t) = (x * U - gap t U x) / 2 * (x * U + gap t U x)
      linear_combination (1 / 2) * h2
    · show -2 * t * (x * U + gap t U x) + x * U * (4 * t) = (x * U - gap t U x) / 2 * (4 * t)
      ring
  · rw [hamiltonian_mulVec]
    show (x * U - gap t U x) / 2 * (v ⬝ᵥ v) ≤ _
    simp only [dotProduct, Fin.sum_univ_two, Matrix.cons_val_zero, Matrix.cons_val_one,
      Matrix.cons_val_fin_one]
    -- the excess energy is a perfect square divided by a positive number
    have key : (x * U + gap t U x) * ((gap t U x - x * U) / 2 * v 0 ^ 2 - 4 * t * v 0 * v 1
        + (gap t U x + x * U) / 2 * v 1 ^ 2)
        = (4 * t * v 0 - (x * U + gap t U x) * v 1) ^ 2 / 2 := by
      linear_combination (v 0 ^ 2 / 2) * h2
    have hD := (mul_nonneg_iff_of_pos_left h3).1 (by rw [key]; positivity)
    linarith
```

## (d) The integrand in closed form

For $t>0$, show that
$$W(x)=\frac U2\left(1-\frac{xU}{\sqrt{x^2U^2+16t^2}}\right).$$

The numerator is $U(4t)^2=16t^2U$. The squared norm is $D^2+16t^2=D^2+D(g-xU)=2gD$. The normalised ionic weight is therefore
$$\frac{16t^2}{2gD}=\frac{g-xU}{2g}=\frac12\left(1-\frac{xU}{g}\right),$$
and $W$ is $U$ times this. In Lean, `e1` and `e2` are the numerator and the norm.

```lean
/-- For `t > 0` the ground-state repulsion has the closed form
`W(x) = (U/2)(1 - xU/√(x²U² + 16t²))`. -/
theorem couplingIntegrand_eq {t : ℝ} (ht : 0 < t) (U x : ℝ) :
    couplingIntegrand t U x = U / 2 * (1 - x * U / √((x * U) ^ 2 + 16 * t ^ 2)) := by
  obtain ⟨h1, h2, h3⟩ := gap_facts ht U x
  change _ = U / 2 * (1 - x * U / gap t U x)
  have e1 : groundState t U x ⬝ᵥ interaction U *ᵥ groundState t U x = U * (4 * t) ^ 2 := by
    simp [groundState, interaction, Matrix.mulVec, dotProduct, Fin.sum_univ_two]
    ring
  have e2 : groundState t U x ⬝ᵥ groundState t U x
      = 2 * gap t U x * (x * U + gap t U x) := by
    simp [groundState, dotProduct, Fin.sum_univ_two]
    linear_combination (-1) * h2
  have hk : x * U / gap t U x * gap t U x = x * U := div_mul_cancel₀ _ h1.ne'
  rw [couplingIntegrand, e1, e2, div_eq_iff (mul_pos (mul_pos two_pos h1) h3).ne']
  generalize x * U / gap t U x = q at hk ⊢
  linear_combination U * (x * U + gap t U x) * hk - U * h2
```

## (e) The slope of the ground energy

For $t>0$, show that $E'(x)=W(x)$.

Since $g'(x)=xU^2/g$,
$$E'(x)=\frac12\left(U-\frac{xU^2}{g}\right)=W(x).$$
This is the Hellmann–Feynman relation for this one-parameter family of matrices. `HasDerivAt` states both that the derivative exists and what it equals.

```lean
/-- Hellmann–Feynman theorem for the dimer with `t > 0`: the slope of the ground energy in the
coupling strength is the ground-state repulsion. -/
theorem hellmann_feynman {t : ℝ} (ht : 0 < t) (U x : ℝ) :
    HasDerivAt (groundEnergy t U) (couplingIntegrand t U x) x := by
  have hk : HasDerivAt (fun y : ℝ => y * U) U x := hasDerivAt_mul_const U
  have hp : (x * U) ^ 2 + 16 * t ^ 2 ≠ 0 := by positivity
  have hs := ((hk.fun_pow 2).add_const (16 * t ^ 2)).sqrt hp
  have h := (hk.fun_sub hs).div_const 2
  rw [couplingIntegrand_eq ht]
  refine HasDerivAt.congr_deriv h ?_
  simp only [Nat.reduceSub, pow_one, Nat.cast_ofNat]
  ring
```

## (f) The coupling integral as an energy difference

For $t>0$, show that
$$\int_0^1W(x)\,dx=E(1)-E(0).$$

Integrate (e). The formula in (d) is continuous because $g$ never vanishes, so the fundamental theorem of calculus applies; the Lean proof supplies the same two ingredients.

```lean
/-- Adiabatic connection for `t > 0`: the coupling integral is the ground energy at full
coupling minus that without repulsion. -/
theorem adiabatic_connection {t : ℝ} (ht : 0 < t) (U : ℝ) :
    ∫ x in (0 : ℝ)..1, couplingIntegrand t U x = groundEnergy t U 1 - groundEnergy t U 0 := by
  have hc : Continuous (couplingIntegrand t U) := by
    rw [show couplingIntegrand t U = fun x => U / 2 * (1 - x * U / √((x * U) ^ 2 + 16 * t ^ 2))
      from funext fun x => couplingIntegrand_eq ht U x]
    exact continuous_const.mul (continuous_const.sub
      (Continuous.div (by fun_prop) (by fun_prop) fun x => (gap_facts ht U x).1.ne'))
  exact intervalIntegral.integral_eq_sub_of_hasDerivAt
    (fun x _ => hellmann_feynman ht U x) (hc.intervalIntegrable 0 1)
```

## (g) The gap at full coupling

For $t>0$, show that
$$g(1)=4t\sqrt{1+(U/4t)^2}.$$

Take $(4t)^2$ out of $U^2+16t^2$ and use $\sqrt{(4t)^2}=4t$.

```lean
lemma gap_one {t : ℝ} (ht : 0 < t) (U : ℝ) :
    gap t U 1 = 4 * t * √(1 + (U / (4 * t)) ^ 2) := by
  have h : U / (4 * t) * (4 * t) = U := div_mul_cancel₀ _ (by positivity)
  have e : (1 * U) ^ 2 + 16 * t ^ 2 = (4 * t) ^ 2 * (1 + (U / (4 * t)) ^ 2) := by
    generalize U / (4 * t) = u at h ⊢
    rw [← h]
    ring
  rw [gap, e, Real.sqrt_mul (sq_nonneg _), Real.sqrt_sq (by positivity)]
```

## (h) The unique optimal fraction

For $t,U>0$, show that $a$ is optimal if and only if
$$a=\frac{1}{1+\sqrt{1+(U/4t)^2}}.$$

Let $S=g(1)$. Then $W(0)=U/2$, $W(1)=\frac U2(1-U/S)$, and by (f) the integral is $(U-S+4t)/2$. Multiplying the condition by $2S$ gives
$$S(S-4t)=(1-a)\,U^2.$$
Insert $U^2=(S-4t)(S+4t)$ and collect terms:
$$(S-4t)\bigl(a(S+4t)-4t\bigr)=0.$$
Since $U>0$, $S>4t$, so $a=4t/(S+4t)$, which is the stated formula by (g). Every step can be reversed. At $U=0$ both sides of the condition vanish and every $a$ is optimal, so uniqueness needs $U\neq0$.

In Lean, `hfr` rewrites the formula as $a(S+4t)=4t$, `key` is the factorised equation, and `linear_combination` verifies the algebra.

```lean
/-- For `t, U > 0` exactly one exchange fraction reproduces the coupling integral, namely
`1/(1 + √(1 + (U/4t)²))`. -/
theorem isOptimal_iff {t U : ℝ} (ht : 0 < t) (hU : 0 < U) (a : ℝ) :
    IsOptimal t U a ↔ a = exchangeFraction t U := by
  obtain ⟨h1, h2, -⟩ := gap_facts ht U 1
  have hfr : a = exchangeFraction t U ↔ a * (gap t U 1 + 4 * t) = 4 * t := by
    rw [exchangeFraction, eq_div_iff (by positivity), gap_one ht]
    constructor
    · intro h
      linear_combination 4 * t * h
    · intro h
      apply mul_left_cancel₀ (show 4 * t ≠ 0 by positivity)
      linear_combination h
  have hW0 : couplingIntegrand t U 0 = U / 2 := by
    rw [couplingIntegrand_eq ht]
    simp
  have hW1 : couplingIntegrand t U 1 = U / 2 * (1 - U / gap t U 1) := by
    rw [couplingIntegrand_eq ht, gap, one_mul]
  have hg0 : gap t U 0 = 4 * t := by
    rw [gap, show (0 * U) ^ 2 + 16 * t ^ 2 = (4 * t) ^ 2 by ring, Real.sqrt_sq (by positivity)]
  have hq : U / gap t U 1 * gap t U 1 = U := div_mul_cancel₀ _ h1.ne'
  rw [hfr, IsOptimal, adiabatic_connection ht, hW0, hW1, groundEnergy, groundEnergy, hg0]
  generalize U / gap t U 1 = q at hq ⊢
  generalize gap t U 1 = S at h1 h2 hq ⊢
  constructor
  · intro h
    -- with repulsion the gap differs from its value 4t without coupling
    have hS : S - 4 * t ≠ 0 := by
      intro h0
      have h4 : S = 4 * t := by linarith
      rw [h4] at h2
      nlinarith [pow_pos hU 2]
    have key : (S - 4 * t) * (a * (S + 4 * t) - 4 * t) = 0 := by
      linear_combination (-2 * S) * h + (1 - a) * U * hq - (1 - a) * h2
    exact sub_eq_zero.1 ((mul_eq_zero.1 key).resolve_left hS)
  · intro h
    apply mul_left_cancel₀ h1.ne'
    linear_combination (-(S - 4 * t) / 2) * h + (1 - a) * U / 2 * hq - (1 - a) / 2 * h2
```

## (i) Dependence on the repulsion

For fixed $t>0$, show that $0\le U<V$ implies
$$\frac{1}{1+\sqrt{1+(V/4t)^2}}<\frac{1}{1+\sqrt{1+(U/4t)^2}}.$$

Squaring preserves order on nonnegative numbers, so the denominator grows strictly and its reciprocal falls. The hypotheses `h1` and `h2` follow this chain.

```lean
/-- For `t > 0` the exchange fraction decreases strictly as the repulsion `U ≥ 0` grows. -/
theorem exchangeFraction_strictAntiOn {t : ℝ} (ht : 0 < t) :
    StrictAntiOn (exchangeFraction t) (Set.Ici 0) := by
  intro U hU V _ h
  have h0 : 0 ≤ U / (4 * t) := div_nonneg hU (by positivity)
  have h1 : U / (4 * t) < V / (4 * t) := div_lt_div_of_pos_right h (by positivity)
  have h2 : √(1 + (U / (4 * t)) ^ 2) < √(1 + (V / (4 * t)) ^ 2) :=
    Real.sqrt_lt_sqrt (by positivity) (by nlinarith)
  exact one_div_lt_one_div_of_lt (by positivity) (by linarith)
```

## (j) Weak and strong repulsion

For fixed $t>0$, show that the fraction tends to
$$\tfrac12\ \text{ as } U\to0^+,\qquad 0\ \text{ as } U\to\infty.$$

The formula is continuous and equals $1/2$ at $U=0$. For large $U$ the denominator exceeds $U/4t$, so its reciprocal tends to zero. Lean uses continuity for the first limit and this lower bound for the second.

```lean
/-- For `t > 0` the exchange fraction tends to `1/2` for vanishing repulsion and to `0` for
infinite repulsion. -/
theorem exchangeFraction_limits {t : ℝ} (ht : 0 < t) :
    Tendsto (exchangeFraction t) (𝓝[>] 0) (𝓝 (1 / 2)) ∧
    Tendsto (exchangeFraction t) atTop (𝓝 0) := by
  constructor
  · have hc : Continuous (exchangeFraction t) := by
      show Continuous fun U : ℝ => 1 / (1 + √(1 + (U / (4 * t)) ^ 2))
      exact continuous_const.div (by fun_prop) fun U => by positivity
    have h := hc.tendsto 0
    rw [show exchangeFraction t 0 = 1 / 2 by norm_num [exchangeFraction]] at h
    exact h.mono_left nhdsWithin_le_nhds
  · -- the denominator is at least U/4t
    have hd : Tendsto (fun U : ℝ => 1 + √(1 + (U / (4 * t)) ^ 2)) atTop atTop := by
      refine tendsto_atTop_mono (fun U => ?_)
        (tendsto_id.atTop_div_const (show 0 < 4 * t by positivity))
      have h : |U / (4 * t)| ≤ √(1 + (U / (4 * t)) ^ 2) := Real.abs_le_sqrt (by linarith)
      show U / (4 * t) ≤ _
      linarith [le_abs_self (U / (4 * t))]
    exact tendsto_const_nhds.div_atTop hd
```

## (k) Two repulsions, one fraction

For $t>0$ and distinct $U,V>0$, show that no $a$ satisfies both
$$\int_0^1W_U=a\,W_U(0)+(1-a)\,W_U(1)\quad\text{and}\quad\int_0^1W_V=a\,W_V(0)+(1-a)\,W_V(1),$$
where the subscript names the repulsion.

By (h), $a$ would be the value of the formula at both $U$ and $V$. A strictly decreasing function takes no value twice, which is the `injOn` step.

```lean
/-- At fixed `t > 0`, one exchange fraction cannot be optimal for two different positive repulsions
of the dimer. -/
theorem no_universal_fraction {t U V a : ℝ} (ht : 0 < t) (hU : 0 < U) (hV : 0 < V)
    (hUV : U ≠ V) : ¬ (IsOptimal t U a ∧ IsOptimal t V a) := by
  rintro ⟨h1, h2⟩
  rw [isOptimal_iff ht hU] at h1
  rw [isOptimal_iff ht hV] at h2
  exact hUV ((exchangeFraction_strictAntiOn ht).injOn hU.le hV.le (h1.symm.trans h2))
```

## (l) One quarter

For $t,U>0$, show that $a=1/4$ is optimal if and only if
$$U=8\sqrt2\,t.$$

By (h) we need $\sqrt{1+(U/4t)^2}=3$, so $U/4t=2\sqrt2$. Lean evaluates the formula at $8\sqrt2\,t$ and uses (i) to exclude any other repulsion.

```lean
/-- For `t, U > 0` an exchange fraction of one quarter is optimal exactly when `U = 8√2 t`. -/
theorem quarter_isOptimal_iff {t U : ℝ} (ht : 0 < t) (hU : 0 < U) :
    IsOptimal t U (1 / 4) ↔ U = 8 * √2 * t := by
  have hV : 0 < 8 * √2 * t := by positivity
  have hq : exchangeFraction t (8 * √2 * t) = 1 / 4 := by
    have e : 8 * √2 * t / (4 * t) = 2 * √2 := by
      rw [div_eq_iff (by positivity)]
      ring
    have e2 : 1 + (2 * √2) ^ 2 = (3 : ℝ) ^ 2 := by
      linear_combination 4 * Real.sq_sqrt (show (0 : ℝ) ≤ 2 by norm_num)
    rw [exchangeFraction, e, e2, Real.sqrt_sq (by norm_num)]
    norm_num
  rw [isOptimal_iff ht hU]
  constructor
  · intro h
    exact (exchangeFraction_strictAntiOn ht).injOn hU.le hV.le (h.symm.trans hq.symm)
  · intro h
    rw [h, hq]

end

end HubbardDimerHybrid
```

```lean
#print axioms HubbardDimerHybrid.groundState_lowest
#print axioms HubbardDimerHybrid.exchangeFraction_limits
#print axioms HubbardDimerHybrid.no_universal_fraction
#print axioms HubbardDimerHybrid.quarter_isOptimal_iff
```

```
'HubbardDimerHybrid.groundState_lowest' depends on axioms: [propext, Classical.choice, Quot.sound]
'HubbardDimerHybrid.exchangeFraction_limits' depends on axioms: [propext, Classical.choice, Quot.sound]
'HubbardDimerHybrid.no_universal_fraction' depends on axioms: [propext, Classical.choice, Quot.sound]
'HubbardDimerHybrid.quarter_isOptimal_iff' depends on axioms: [propext, Classical.choice, Quot.sound]
```

## The fraction in a hybrid calculation

In a PBE0 calculation, the exchange matrix built from the occupied orbitals enters the Kohn–Sham matrix with weight $1/4$, semilocal exchange enters with weight $3/4$, and correlation enters in full. The same weights are kept at every geometry. In the two-site model, stretching the bond lowers $t$ at fixed $U$, and the optimal fraction falls towards zero.

Replacing the exact $W(1)$ in the optimality condition by a density-functional approximation gives a two-point hybrid, in which correlation enters only through $W(1)$, with weight $1-a$. The errors of the approximation then also influence which fraction works best. PBE0 has a different form, since it keeps the coupling-integrated correlation energy in full, so its $1/4$ and the $a$ of this model are not weights in the same formula.
